import Mathlib

/-!
# Ripple and bow of a wafer from its reflected light

Collimated light falls along the normal of a bowed wafer with a cosine ripple and reflects to screens at path lengths l1 and l2. Rays are taken to first order in surface height, without crossings. The ripple has period per and trough-to-crest height pf; qx is the bow curvature perpendicular to the ripple lines, positive if concave. Adjacent bright lines are a1 and a2 apart on the screens at l1 and l2, and ds = l2·a1 − l1·a2. At l2, ia and ib are the intensities at bright and dark line centres, iz is that from a flat mirror of equal reflectance, As = ia/iz and Bs = ib/iz. Also at l2, ggx = gf = 1 − 2·l2·qx, ggy is the same factor for the curvature along the lines, and us = l2·pf·(2π/per)². qf is the mean of iz/ia and iz/ib.
-/

open Real

namespace RippleAndBowOfAWafer

/-- With line spacings per·(1 − 2·l1·qx) and per·(1 − 2·l2·qx) on the two screens, the bow curvature cancels from their weighted difference, which gives the ripple period. -/
theorem ripple_period_from_two_line_spacings (qx per l1 l2 : ℝ) (hqx : 0 < qx) (hper : 0 < per) (hl1 : 0 < l1) (hl2 : 0 < l2)
    (hne : l2 - l1 ≠ 0) :
    (l2 * per * (1 - 2 * l1 * qx) - l1 * per * (1 - 2 * l2 * qx)) / (l2 - l1) = per := by
  field_simp
  ring

/-- The mean of the reciprocal relative intensities of a bright and a dark line is the product of the two bow factors. The ripple term cancels. -/
theorem mean_reciprocal_intensity_eq_bow_factors (ggx ggy us As Bs : ℝ) (hggx : 0 < ggx) (hggy : 0 < ggy) (hus : 0 < us)
    (hne : ggy * (ggx - us) ≠ 0) (hne1 : As ≠ 0) (eAs : As = 1 / (ggy * (ggx - us)))
    (eBs : Bs = 1 / (ggy * (ggx + us))) :
    (1 / As + 1 / Bs) / 2 = ggx * ggy := by
  subst eBs eAs
  field_simp
  ring

/-- The derivative of the ripple height with respect to the line spacing on the first screen, divided by the height, is l2/ds. -/
theorem ripple_height_relative_sensitivity_to_first_spacing (l1 l2 a1 a2 ia ib ds pf : ℝ) (hl1 : 0 < l1) (hl2 : 0 < l2) (ha1 : 0 < a1) (ha2 : 0 < a2)
    (hia : 0 < ia) (hib : 0 < ib) (hne : (l2 - l1) * 4 * π ^ 2 * l2 ≠ 0) (hne1 : pf ≠ 0)
    (hne2 : ds ≠ 0) (eds : ds = l2 * a1 - l1 * a2)
    (epf : pf = (ia - ib) / (ia + ib) * a2 * ds / ((l2 - l1) * 4 * π ^ 2 * l2)) :
    deriv (fun a1 ↦ (ia - ib) / (ia + ib) * a2 * (l2 * a1 - l1 * a2) / ((l2 - l1) * 4 * π ^ 2 * l2)) a1 / pf = l2 / ds := by
  subst epf eds
  have hder : HasDerivAt (fun a1 ↦ (ia - ib) / (ia + ib) * a2 * (l2 * a1 - l1 * a2) / ((l2 - l1) * 4 * π ^ 2 * l2)) _ a1 :=
    ((((hasDerivAt_id' _).const_mul l2).sub_const (l1 * a2)).const_mul ((ia - ib) / (ia + ib) * a2)).div_const ((l2 - l1) * 4 * π ^ 2 * l2)
  rw [hder.deriv]
  grind

/-- The derivative of the ripple height with respect to the line spacing on the second screen, divided by the height, is 1/a2 − l1/ds. -/
theorem ripple_height_relative_sensitivity_to_second_spacing (l1 l2 a1 a2 ia ib ds pf : ℝ) (hl1 : 0 < l1) (hl2 : 0 < l2) (ha1 : 0 < a1) (ha2 : 0 < a2)
    (hia : 0 < ia) (hib : 0 < ib) (hne : (l2 - l1) * 4 * π ^ 2 * l2 ≠ 0) (hne1 : pf ≠ 0)
    (hne2 : ds ≠ 0) (eds : ds = l2 * a1 - l1 * a2)
    (epf : pf = (ia - ib) / (ia + ib) * a2 * ds / ((l2 - l1) * 4 * π ^ 2 * l2)) :
    deriv (fun a2 ↦ (ia - ib) / (ia + ib) * a2 * (l2 * a1 - l1 * a2) / ((l2 - l1) * 4 * π ^ 2 * l2)) a2 / pf = 1 / a2 - l1 / ds := by
  subst epf eds
  have hder : HasDerivAt (fun a2 ↦ (ia - ib) / (ia + ib) * a2 * (l2 * a1 - l1 * a2) / ((l2 - l1) * 4 * π ^ 2 * l2)) _ a2 :=
    (((hasDerivAt_id' _).const_mul ((ia - ib) / (ia + ib))).fun_mul (((hasDerivAt_id' _).const_mul l1).const_sub (l2 * a1))).div_const ((l2 - l1) * 4 * π ^ 2 * l2)
  rw [hder.deriv]
  grind

/-- The derivative of the contrast (ia − ib)/(ia + ib) with respect to the bright-line intensity is 2·ib/(ia + ib)². -/
theorem deriv_contrast_wrt_bright_intensity (ia ib : ℝ) (hia : 0 < ia) (hib : 0 < ib) :
    deriv (fun ia ↦ (ia - ib) / (ia + ib)) ia = 2 * ib / (ia + ib) ^ 2 := by
  have hder : HasDerivAt (fun ia ↦ (ia - ib) / (ia + ib)) _ ia :=
    ((hasDerivAt_id' _).sub_const ib).fun_div ((hasDerivAt_id' _).add_const ib) (by positivity)
  rw [hder.deriv]
  ring

/-- The derivative of the contrast (ia − ib)/(ia + ib) with respect to the dark-line intensity is −2·ia/(ia + ib)². -/
theorem deriv_contrast_wrt_dark_intensity (ia ib : ℝ) (hia : 0 < ia) (hib : 0 < ib) :
    deriv (fun ib ↦ (ia - ib) / (ia + ib)) ib = (-2) * ia / (ia + ib) ^ 2 := by
  have hder : HasDerivAt (fun ib ↦ (ia - ib) / (ia + ib)) _ ib :=
    ((hasDerivAt_id' _).const_sub ia).fun_div ((hasDerivAt_id' _).const_add ia) (by positivity)
  rw [hder.deriv]
  ring

/-- The derivative of the bow factor gf with respect to the line spacing on the first screen, divided by gf, is −l2/ds. -/
theorem bow_factor_relative_sensitivity_to_first_spacing (l1 l2 a1 a2 ds gf : ℝ) (hl1 : 0 < l1) (hl2 : 0 < l2) (ha1 : 0 < a1) (ha2 : 0 < a2)
    (hne : ds ≠ 0) (hne1 : gf ≠ 0) (hne2 : l2 * a1 - l1 * a2 ≠ 0)
    (eds : ds = l2 * a1 - l1 * a2) (egf : gf = a2 * (l2 - l1) / ds) :
    deriv (fun a1 ↦ a2 * (l2 - l1) / (l2 * a1 - l1 * a2)) a1 / gf = (-l2) / ds := by
  subst egf eds
  have hder : HasDerivAt (fun a1 ↦ a2 * (l2 - l1) / (l2 * a1 - l1 * a2)) _ a1 :=
    (hasDerivAt_const _ (a2 * (l2 - l1))).fun_div (((hasDerivAt_id' _).const_mul l2).sub_const (l1 * a2)) hne2
  rw [hder.deriv]
  grind

/-- The derivative of the bow factor gf with respect to the line spacing on the second screen, divided by gf, is l2·a1/(a2·ds). -/
theorem bow_factor_relative_sensitivity_to_second_spacing (l1 l2 a1 a2 ds gf : ℝ) (hl1 : 0 < l1) (hl2 : 0 < l2) (ha1 : 0 < a1) (ha2 : 0 < a2)
    (hne : ds ≠ 0) (hne1 : gf ≠ 0) (hne2 : l2 * a1 - l1 * a2 ≠ 0) (hne3 : a2 * ds ≠ 0)
    (eds : ds = l2 * a1 - l1 * a2) (egf : gf = a2 * (l2 - l1) / ds) :
    deriv (fun a2 ↦ a2 * (l2 - l1) / (l2 * a1 - l1 * a2)) a2 / gf = l2 * a1 / (a2 * ds) := by
  subst egf eds
  have hder : HasDerivAt (fun a2 ↦ a2 * (l2 - l1) / (l2 * a1 - l1 * a2)) _ a2 :=
    ((hasDerivAt_id' _).mul_const (l2 - l1)).fun_div (((hasDerivAt_id' _).const_mul l1).const_sub (l2 * a1)) hne2
  rw [hder.deriv]
  grind

/-- The derivative of the mean of iz/ia and iz/ib with respect to the bright-line intensity is −iz/(2·ia²). -/
theorem deriv_mean_inverse_brightness_wrt_bright_intensity (ia ib iz : ℝ) (hia : 0 < ia) (hib : 0 < ib) (hiz : 0 < iz) :
    deriv (fun ia ↦ iz / 2 * (1 / ia + 1 / ib)) ia = (-iz) / (2 * ia ^ 2) := by
  have hder : HasDerivAt (fun ia ↦ iz / 2 * (1 / ia + 1 / ib)) _ ia :=
    (((hasDerivAt_const _ 1).fun_div (hasDerivAt_id' _) (by positivity)).add_const (1 / ib)).const_mul (iz / 2)
  rw [hder.deriv]
  ring

/-- The derivative of the mean of iz/ia and iz/ib with respect to the flat-mirror intensity is that mean divided by the flat-mirror intensity. -/
theorem deriv_mean_inverse_brightness_wrt_flat_mirror_intensity (ia ib iz qf : ℝ) (hia : 0 < ia) (hib : 0 < ib) (hiz : 0 < iz)
    (eqf : qf = iz / 2 * (1 / ia + 1 / ib)) :
    deriv (fun iz ↦ iz / 2 * (1 / ia + 1 / ib)) iz = qf / iz := by
  subst eqf
  have hder : HasDerivAt (fun iz ↦ iz / 2 * (1 / ia + 1 / ib)) _ iz :=
    ((hasDerivAt_id' _).div_const 2).mul_const (1 / ia + 1 / ib)
  rw [hder.deriv]
  field_simp

end RippleAndBowOfAWafer
